import Mathlib

/-!
# Phase sensitivity in Fermi acceleration between two sheath edges

An electron crosses a field-free bulk of length Ls between two sheath edges, which reflect it elastically like very heavy hard walls. A moving edge oscillates with amplitude a and angular frequency w. Its velocity towards the bulk is a·w·sin ph, where ph is its local phase at impact. The electron has speed v before the reflection and vn = v + 2·a·w·sin ph after it. The amplitude is taken to be much smaller than Ls, so every crossing has length Ls. Either one edge moves and the other is at rest, or both move in antiphase with the same amplitude. The factor g scales the speed change at a reflection: g = 0 means no change, g = 1 the full change.
-/

open Real

namespace PhaseSensitivityInFermiAccelerationBetween

/-- With one moving edge, the derivative of the next impact phase with respect to the present phase ph, at fixed incoming speed v, is 1 − 4·w²·a·Ls·cos ph/vn². -/
theorem next_phase_sensitivity_one_moving_edge (v a w Ls ph vn : ℝ) (hv : 0 < v) (ha : 0 < a) (hw : 0 < w) (hLs : 0 < Ls) (hph : 0 < ph)
    (hne : v + 2 * a * w * sin ph ≠ 0) (hne1 : vn ^ 2 ≠ 0)
    (evn : vn = v + 2 * a * w * sin ph) :
    deriv (fun ph ↦ ph + 2 * w * Ls / (v + 2 * a * w * sin ph)) ph = 1 - 4 * w ^ 2 * a * Ls * cos ph / vn ^ 2 := by
  subst evn
  have hder : HasDerivAt (fun ph ↦ ph + 2 * w * Ls / (v + 2 * a * w * sin ph)) _ ph :=
    (hasDerivAt_id' _).fun_add ((hasDerivAt_const _ (2 * w * Ls)).fun_div (((hasDerivAt_id' _).sin.const_mul (2 * a * w)).const_add v) hne)
  rw [hder.deriv]
  ring

/-- The derivative of the round-trip phase advance 2·w·Ls/v with respect to the speed v, multiplied by the largest speed change 2·a·w, equals −4·w²·a·Ls/v². -/
theorem round_trip_phase_response_to_largest_kick (v a w Ls : ℝ) (hv : 0 < v) (ha : 0 < a) (hw : 0 < w) (hLs : 0 < Ls) :
    deriv (fun v ↦ 2 * w * Ls / v) v * 2 * a * w = (-4) * w ^ 2 * a * Ls / v ^ 2 := by
  have hder : HasDerivAt (fun v ↦ 2 * w * Ls / v) _ v :=
    (hasDerivAt_const _ (2 * w * Ls)).fun_div (hasDerivAt_id' _) (by positivity)
  rw [hder.deriv]
  ring

/-- With two edges moving in antiphase, the derivative of the local phase at the next edge with respect to the present phase ph, at fixed incoming speed v, is 1 − 2·w²·a·Ls·cos ph/vn². -/
theorem next_phase_sensitivity_two_antiphase_edges (v a w Ls ph vn : ℝ) (hv : 0 < v) (ha : 0 < a) (hw : 0 < w) (hLs : 0 < Ls) (hph : 0 < ph)
    (hne : v + 2 * a * w * sin ph ≠ 0) (hne1 : vn ^ 2 ≠ 0)
    (evn : vn = v + 2 * a * w * sin ph) :
    deriv (fun ph ↦ ph + w * Ls / (v + 2 * a * w * sin ph) - π) ph = 1 - 2 * w ^ 2 * a * Ls * cos ph / vn ^ 2 := by
  subst evn
  have hder : HasDerivAt (fun ph ↦ ph + w * Ls / (v + 2 * a * w * sin ph) - π) _ ph :=
    ((hasDerivAt_id' _).fun_add ((hasDerivAt_const _ (w * Ls)).fun_div (((hasDerivAt_id' _).sin.const_mul (2 * a * w)).const_add v) hne)).sub_const π
  rw [hder.deriv]
  ring

/-- The derivative of the phase advance over a single crossing with respect to the kick scale g, taken at g = 0, is −2·w²·a·Ls·sin ph/v². -/
theorem first_order_phase_slip_per_crossing (v a w Ls ph : ℝ) (hv : 0 < v) (ha : 0 < a) (hw : 0 < w) (hLs : 0 < Ls) (hph : 0 < ph)
    (hne : v + 2 * 0 * a * w * sin ph ≠ 0) :
    deriv (fun g ↦ w * Ls / (v + 2 * g * a * w * sin ph)) 0 = (-2) * w ^ 2 * a * Ls * sin ph / v ^ 2 := by
  have hder : HasDerivAt (fun g ↦ w * Ls / (v + 2 * g * a * w * sin ph)) _ 0 :=
    (hasDerivAt_const _ (w * Ls)).fun_div ((((((hasDerivAt_id' _).const_mul 2).mul_const a).mul_const w).mul_const (sin ph)).const_add v) (by positivity)
  rw [hder.deriv]
  ring

end PhaseSensitivityInFermiAccelerationBetween
